import Mathlib

/-!
# Etch pits from a triangular lattice of point sources on Si(111): step-normal projections and depth lag

Identical point sources on a Si(111) terrace fire together at frequency ww, each opening a triangular pit one layer of height hh deep. Steps spread at constant speed vv and annihilate on meeting, and the pit walls have slope tan θ = hh·ww/vv. The sources form a triangular lattice of spacing LL with rows parallel to the steps.

With the x axis along a row, p and q are the coordinates of the point r = p·(LL, 0) + q·(LL/2, √3·LL/2). Two of the three outward step normals are (√3/2, 1/2) and (−√3/2, 1/2).

Taken as given are the longest step travel time from the nearest source, Tmax = LL/(√3·vv), and the lag Δ = (hh·ww·Tmax + hh)/2 by which the depth, averaged over area and one period, trails hh·ww·t at late times t. All variables are positive.
-/

open Real

namespace EtchPitsFromATriangularLattice

/-- The projection of the point r with lattice coordinates p and q on the step normal (√3/2, 1/2) equals √3·LL·(p + q)/2. -/
theorem projection_on_upper_right_step_normal (LL p q : ℝ) (hLL : 0 < LL) (hp : 0 < p) (hq : 0 < q) :
    √3 / 2 * LL * (p + q / 2) + 1 / 2 * √3 / 2 * LL * q = √3 * LL * (p + q) / 2 := by
  ring

/-- The projection of the point r with lattice coordinates p and q on the step normal (−√3/2, 1/2) equals −√3·LL·p/2. -/
theorem projection_on_upper_left_step_normal (LL p q : ℝ) (hLL : 0 < LL) (hp : 0 < p) (hq : 0 < q) :
    (-√3) / 2 * LL * (p + q / 2) + 1 / 2 * √3 / 2 * LL * q = (-√3) * LL * p / 2 := by
  ring

/-- With Tmax = LL/(√3·vv) and tan θ = hh·ww/vv, the depth lag (hh·ww·Tmax + hh)/2 equals LL·tan θ/(2√3) + hh/2. -/
theorem depth_lag_in_terms_of_wall_slope (hh ww vv LL : ℝ) (hhh : 0 < hh) (hww : 0 < ww) (hvv : 0 < vv) (hLL : 0 < LL) :
    (hh * ww * LL / (√3 * vv) + hh) / 2 = LL * (hh * ww / vv) / (2 * √3) + hh / 2 := by
  ring

end EtchPitsFromATriangularLattice
